import Mathlib

/-!
# Voigt average of the elastic constants of a cubic crystal

A cubic crystal has three independent elastic constants, c11, c12 and c44 (C₁₁, C₁₂ and C₄₄ in Voigt notation), all taken as positive here. The Voigt average replaces its stiffness tensor by an isotropic one with the first Lamé constant lv = (c11 + 4 c12 − 2 c44)/5 and the shear modulus mv = (c11 − c12 + 3 c44)/5. These two formulas are premises. The theorems compare the full contractions Cᵢᵢⱼⱼ and Cᵢⱼᵢⱼ of the two tensors, with repeated indices summed over three axes. The expressions for the contractions in terms of the elastic constants are taken as known.
-/

open Real

namespace VoigtAverageOfTheElasticConstants

/-- With the Voigt values of lv and mv, the contraction Cᵢᵢⱼⱼ of the isotropic tensor, 9 lv + 6 mv, equals that of the cubic crystal, 3 c11 + 6 c12. -/
theorem voigt_average_matches_contraction_iijj (c11 c12 c44 lv mv : ℝ) (hc11 : 0 < c11) (hc12 : 0 < c12) (hc44 : 0 < c44)
    (elv : lv = (c11 + 4 * c12 - 2 * c44) / 5) (emv : mv = (c11 - c12 + 3 * c44) / 5) :
    9 * lv + 6 * mv = 3 * c11 + 6 * c12 := by
  subst emv elv
  ring

/-- With the Voigt values of lv and mv, the contraction Cᵢⱼᵢⱼ of the isotropic tensor, 3 lv + 12 mv, equals that of the cubic crystal, 3 c11 + 6 c44. -/
theorem voigt_average_matches_contraction_ijij (c11 c12 c44 lv mv : ℝ) (hc11 : 0 < c11) (hc12 : 0 < c12) (hc44 : 0 < c44)
    (elv : lv = (c11 + 4 * c12 - 2 * c44) / 5) (emv : mv = (c11 - c12 + 3 * c44) / 5) :
    3 * lv + 12 * mv = 3 * c11 + 6 * c44 := by
  subst emv elv
  ring

end VoigtAverageOfTheElasticConstants
